import Mathlib

/-!
# Coplanar and umbrella states of a kagome antiferromagnet: the threshold

Classical spins on a kagome lattice have the nearest-neighbour energy J Sᵢ·Sⱼ + Dᵢⱼ·(Sᵢ×Sⱼ), with each bond counted once and its sites taken counterclockwise around an up triangle. Js is the exchange constant J > 0, and Zp is the out-of-plane Dzyaloshinskii–Moriya component D_z, here positive. The in-plane component D_p enters through its threshold value, D_p² = 2 Zp (√3 Js + Zp).

The energy of a triangle is a quadratic form in the spin components. Three of its eigenvalues, up to a common factor, are

λ₋ = −Js − √3 Zp, for the coplanar 120° state whose spins turn opposite to the site positions,

λ_X = Js/2 − √(9 Js²/4 + 3 D_p²/2), for a mode that mixes in-plane and out-of-plane components,

λ_U = (Js + √3 Zp)/2 − √(((3 Js − √3 Zp)/2)² + 3 D_p²), for the umbrella state with equally tilted spins.
-/

open Real

namespace CoplanarAndUmbrellaStatesOfA

/-- At the threshold value of D_p², the expression under the root in λ_X equals the square of Js/2 − λ₋. -/
theorem mixed_mode_radicand_at_threshold (Js Zp : ℝ) (hJs : 0 < Js) (hZp : 0 < Zp) :
    9 * Js ^ 2 / 4 + 3 * Zp * (√3 * Js + Zp) = (3 * Js / 2 + √3 * Zp) ^ 2 := by
  grind

/-- At the threshold value of D_p², the expression under the root in λ_U equals the square of (Js + √3 Zp)/2 − λ₋. -/
theorem umbrella_radicand_at_threshold (Js Zp : ℝ) (hJs : 0 < Js) (hZp : 0 < Zp) :
    ((3 * Js - √3 * Zp) / 2) ^ 2 + 6 * Zp * (√3 * Js + Zp) = (3 * (Js + √3 * Zp) / 2) ^ 2 := by
  grind

end CoplanarAndUmbrellaStatesOfA
